import Mathlib

/-!
# Vacant cation sites in rocksalt (GeTe)ₙ(Sb₂Te₃)ₘ

Rocksalt (GeTe)ₙ(Sb₂Te₃)ₘ has equally many cation and anion sites. The premises are that Te fills every anion site, that each Ge and Sb atom occupies its own cation site, and that the formal charges are Ge²⁺, Sb³⁺ and Te²⁻. One formula unit then brings n + 3m cation sites, of which m are vacant.

In the theorems, n and m are the numbers of GeTe and Sb₂Te₃ units in the formula unit, taken as positive real numbers, and r is the ratio m/n. The vacant fraction of the cation sites is m/(n + 3m), or r/(1 + 3r) in terms of the ratio. Two simpler estimates of this fraction are r, for small r, and the constant 1/3, for large r.
-/

open Real

namespace VacantCationSitesInRocksaltGete

/-- The formal charges of n Ge²⁺, 2m Sb³⁺ and n + 3m Te²⁻ ions add up to zero. -/
theorem formal_charges_sum_to_zero (n m : ℝ) (hn : 0 < n) (hm : 0 < m) :
    2 * n + 3 * (2 * m) - 2 * (n + 3 * m) = 0 := by
  ring

/-- The expression r/(1 + 3r), taken at r = m/n, equals the vacant fraction m/(n + 3m) of the cation sites. -/
theorem vacant_fraction_from_ratio (n m : ℝ) (hn : 0 < n) (hm : 0 < m) :
    m / n / (1 + 3 * (m / n)) = m / (n + 3 * m) := by
  field_simp

/-- The linear estimate r exceeds the vacant fraction r/(1 + 3r) by the relative amount 3r. -/
theorem relative_excess_of_linear_estimate (r : ℝ) (hr : 0 < r) :
    r / (r / (1 + 3 * r)) - 1 = 3 * r := by
  field_simp
  ring

/-- The constant estimate 1/3 exceeds the vacant fraction r/(1 + 3r) by the relative amount 1/(3r). -/
theorem relative_excess_of_constant_estimate (r : ℝ) (hr : 0 < r) :
    1 / 3 / (r / (1 + 3 * r)) - 1 = 1 / (3 * r) := by
  field_simp
  ring

/-- The vacant fraction r/(1 + 3r) minus the quadratic estimate r − 3r² equals 9r³/(1 + 3r). -/
theorem vacant_fraction_sub_quadratic_estimate (r : ℝ) (hr : 0 < r) :
    r / (1 + 3 * r) - (r - 3 * r ^ 2) = 9 * r ^ 3 / (1 + 3 * r) := by
  field_simp
  ring

end VacantCationSitesInRocksaltGete
